import Mathlib

/-!
# Truncation error of the three-point Laplacian at a mesh doubling in a Schottky contact

Poisson's equation is discretised for a one-dimensional n-type Schottky contact at zero bias, with uniform, fully ionised donors, Boltzmann electrons and no holes. With potential ψ (zero in the bulk), thermal voltage V_T and Debye length L, the reduced potential u = −ψ/V_T obeys u″ = (1 − e⁻ᵘ)/L². Primes denote derivatives with respect to depth x. The solution decaying into the bulk has u′ = −√(2(u − 1 + e⁻ᵘ))/L.

A node at x has neighbours at x − a and x + b. The three-point Laplacian is 2/(a + b) · [(u(x + b) − u(x))/b + (u(x − a) − u(x))/a]; its truncation error is its excess over u″. The symbols c1, c2, c3, c4 are u′, u″, u‴, u⁗ at the node, hh is the fine spacing where the mesh doubles, and v is a value of u.
-/

open Real

namespace TruncationErrorOfTheThreePoint

/-- For positive spacings a and b, the three-point Laplacian of the fourth-order Taylor polynomial of u about the node equals u″ + (b − a)u‴/3 + (a² − ab + b²)u⁗/12. -/
theorem three_point_laplacian_of_quartic_taylor_polynomial (a b c1 c2 c3 c4 : ℝ) (ha : 0 < a) (hb : 0 < b) :
    2 / (a + b) * ((c1 * b + c2 * b ^ 2 / 2 + c3 * b ^ 3 / 6 + c4 * b ^ 4 / 24) / b + ((-c1) * a + c2 * a ^ 2 / 2 - c3 * a ^ 3 / 6 + c4 * a ^ 4 / 24) / a) = c2 + (b - a) * c3 / 3 + (a ^ 2 - a * b + b ^ 2) * c4 / 12 := by
  field_simp
  ring

/-- Where the spacing doubles, with a = hh and b = 2·hh, the error terms (b − a)u‴/3 + (a² − ab + b²)u⁗/12 become hh·u‴/3 + hh²·u⁗/4. -/
theorem truncation_error_terms_at_spacing_doubling (hh c3 c4 : ℝ) (hhh : 0 < hh) :
    (2 * hh - hh) * c3 / 3 + (hh ^ 2 - hh * (2 * hh) + (2 * hh) ^ 2) * c4 / 12 = hh * c3 / 3 + hh ^ 2 * c4 / 4 := by
  ring

/-- For v > 0, the scaled slope −√(2(v − 1 + e⁻ᵛ)) times the derivative of the scaled charge density 1 − e⁻ᵛ with respect to v equals −e⁻ᵛ√(2(v − 1 + e⁻ᵛ)). This product is the chain-rule expression for L³u‴ at u = v. -/
theorem chain_rule_product_for_third_derivative_of_potential (v : ℝ) (hv : 0 < v) :
    (-√(2 * (v - 1 + exp (-v)))) * deriv (fun v ↦ 1 - exp (-v)) v = (-exp (-v)) * √(2 * (v - 1 + exp (-v))) := by
  have hder : HasDerivAt (fun v ↦ 1 - exp (-v)) _ v :=
    (hasDerivAt_id' _).fun_neg.exp.const_sub 1
  rw [hder.deriv]
  ring

end TruncationErrorOfTheThreePoint
